import Mathlib

/-!
# Saturating damage accumulation in ion-implanted silicon

Germanium ions implanted into initially undamaged silicon create Frenkel pairs, each a vacancy and an interstitial. Of the newly created pairs, a fraction equal to the stored pair density divided by its saturation value is lost by recombination. At a fixed depth, gs is the density of pairs created per unit dose before recombination, taken as independent of dose; ds is the dose in ions per area, and ss is the saturation density of stored pairs.

For damage added in equal finite deposits, the loss fraction is held at its value before each deposit. Here x is the pair density created by one deposit, before recombination, divided by the saturation density. The stored densities after the second and third deposits, each divided by the saturation density, are s2 and s3.
-/

open Real

namespace SaturatingDamageAccumulationInIonImplanted

/-- The stored density n = ss·(1 − exp(−gs·ds/ss)) has the derivative gs·(1 − n/ss) with respect to the dose ds. -/
theorem saturating_density_satisfies_rate_equation (gs ds ss : ℝ) (hgs : 0 < gs) (hds : 0 < ds) (hss : 0 < ss) :
    deriv (fun ds ↦ ss * (1 - exp ((-gs) * ds / ss))) ds = gs * (1 - (1 - exp ((-gs) * ds / ss))) := by
  have hder : HasDerivAt (fun ds ↦ ss * (1 - exp ((-gs) * ds / ss))) _ ds :=
    ((((hasDerivAt_id' _).const_mul (-gs)).div_const ss).exp.const_sub 1).const_mul ss
  rw [hder.deriv]
  field_simp
  ring

/-- After three equal deposits into an undamaged target, with the loss fraction held fixed during each deposit, the stored density is 1 − (1 − x)³ times the saturation density. -/
theorem stored_fraction_after_three_equal_deposits (x s2 s3 : ℝ) (hx : 0 < x) (es2 : s2 = x + x * (1 - x)) (es3 : s3 = s2 + x * (1 - s2)) :
    s3 = 1 - (1 - x) ^ 3 := by
  subst es3 es2
  ring

end SaturatingDamageAccumulationInIonImplanted
